import Mathlib

/-!
# Radical oxidation of silicon with first-order loss in the oxide: orientation dependence of the growth rate

Oxygen radicals cross a planar oxide on silicon quasi-steadily, with diffusivity Ds and first-order loss (decay length Ls), and react at the interface with rate constant ks. Xs is the oxide thickness, uu = Xs/Ls, and xs the depth below the outer surface. Cs and Cis are the concentrations at the outer surface and the interface. The growth rate is the interface flux divided by N, the oxide's oxygen atom density. Two faces, a and b, such as (100) and (110), differ only in their rate constants ka and kb; la = Ds/ka and lb = Ds/kb (for a single face, la = Ds/ks). Rsym is the ratio of growth rates, b over a, at equal thickness. XLP is the loss-free thickness at scaled time ts = Ds·Cs·t/N, t being time. For a finite surface transfer coefficient h, mu = Ds/h.
-/

open Real

namespace RadicalOxidationOfSiliconWithFirst

/-- The radical profile C(xs) = Cs·[(Ds/ks) cosh((Xs − xs)/Ls) + Ls sinh((Xs − xs)/Ls)] / [(Ds/ks) cosh(Xs/Ls) + Ls sinh(Xs/Ls)] takes the value Cs at the outer surface xs = 0. -/
theorem profile_equals_surface_concentration_at_outer_surface (Xs Ls Ds ks Cs : ℝ) (hXs : 0 < Xs) (hLs : 0 < Ls) (hDs : 0 < Ds) (hks : 0 < ks)
    (hCs : 0 < Cs) :
    Cs * (Ds / ks * cosh ((Xs - 0) / Ls) + Ls * sinh ((Xs - 0) / Ls)) / (Ds / ks * cosh (Xs / Ls) + Ls * sinh (Xs / Ls)) = Cs := by
  field_simp
  ring

/-- For the radical profile with surface concentration Cs, the diffusive flux −Ds·dC/dxs at the interface xs = Xs equals the flux ks·C(Xs) consumed there. -/
theorem diffusive_flux_equals_reaction_flux_at_interface (Xs Ls Ds ks Cs : ℝ) (hXs : 0 < Xs) (hLs : 0 < Ls) (hDs : 0 < Ds) (hks : 0 < ks)
    (hCs : 0 < Cs) :
    (-Ds) * deriv (fun xs ↦ Cs * (Ds / ks * cosh ((Xs - xs) / Ls) + Ls * sinh ((Xs - xs) / Ls)) / (Ds / ks * cosh (Xs / Ls) + Ls * sinh (Xs / Ls))) Xs = ks * (Cs * (Ds / ks * cosh ((Xs - Xs) / Ls) + Ls * sinh ((Xs - Xs) / Ls)) / (Ds / ks * cosh (Xs / Ls) + Ls * sinh (Xs / Ls))) := by
  have hder : HasDerivAt (fun xs ↦ Cs * (Ds / ks * cosh ((Xs - xs) / Ls) + Ls * sinh ((Xs - xs) / Ls)) / (Ds / ks * cosh (Xs / Ls) + Ls * sinh (Xs / Ls))) _ Xs :=
    ((((((hasDerivAt_id' _).const_sub Xs).div_const Ls).cosh.const_mul (Ds / ks)).fun_add ((((hasDerivAt_id' _).const_sub Xs).div_const Ls).sinh.const_mul Ls)).const_mul Cs).div_const (Ds / ks * cosh (Xs / Ls) + Ls * sinh (Xs / Ls))
  rw [hder.deriv]
  simp only [Real.sinh_eq, Real.cosh_eq, Real.tanh_eq_sinh_div_cosh]
  field_simp
  ring

/-- With the interface flux Cs/[cosh(uu)/k + (Ls/Ds) sinh(uu)], where k = Ds/la on face a and k = Ds/lb on face b, the ratio of the flux on b to that on a at equal thickness is (la + Ls tanh uu)/(lb + Ls tanh uu). -/
theorem interface_flux_ratio_at_equal_thickness (Ls Ds Cs la lb uu Rsym : ℝ) (hLs : 0 < Ls) (hDs : 0 < Ds) (hCs : 0 < Cs) (hla : 0 < la)
    (hlb : 0 < lb) (huu : 0 < uu) (eRsym : Rsym = (la + Ls * tanh uu) / (lb + Ls * tanh uu)) :
    Cs / (cosh (Ls * uu / Ls) / (Ds / lb) + Ls / Ds * sinh (Ls * uu / Ls)) / (Cs / (cosh (Ls * uu / Ls) / (Ds / la) + Ls / Ds * sinh (Ls * uu / Ls))) = Rsym := by
  subst eRsym
  rw [Real.tanh_eq_sinh_div_cosh]
  field_simp

/-- The residual orientation contrast (1/ka + Ls/Ds)/(1/kb + Ls/Ds), minus one, equals kb/ka − 1 divided by 1 + kb·Ls/Ds. -/
theorem residual_contrast_excess_over_one (Ls Ds ka kb : ℝ) (hLs : 0 < Ls) (hDs : 0 < Ds) (hka : 0 < ka) (hkb : 0 < kb) :
    (1 / ka + Ls / Ds) / (1 / kb + Ls / Ds) - 1 = (kb / ka - 1) / (1 + kb * Ls / Ds) := by
  field_simp
  ring

/-- For ts > 0, the loss-free thickness XLP = √(la² + 2·ts) − la satisfies the linear-parabolic law dXLP/dts = 1/(la + XLP). -/
theorem loss_free_thickness_obeys_linear_parabolic_law (la ts XLP : ℝ) (hla : 0 < la) (hts : 0 < ts) (hne : la + XLP ≠ 0)
    (eXLP : XLP = √(la ^ 2 + 2 * ts) - la) :
    deriv (fun ts ↦ √(la ^ 2 + 2 * ts) - la) ts = 1 / (la + XLP) := by
  subst eXLP
  have hder : HasDerivAt (fun ts ↦ √(la ^ 2 + 2 * ts) - la) _ ts :=
    ((((hasDerivAt_id' _).const_mul 2).const_add (la ^ 2)).sqrt (by positivity)).sub_const la
  rw [hder.deriv]
  ring

/-- For the profile C(xs) = Cis·[cosh((Xs − xs)/Ls) + (Ls/la) sinh((Xs − xs)/Ls)], the combination C − mu·dC/dxs at the outer surface, that is, the concentration plus the entering flux divided by h, equals (Cis/la)·[(la + mu) cosh(Xs/Ls) + (Ls + la·mu/Ls) sinh(Xs/Ls)]. -/
theorem surface_transfer_condition_in_terms_of_interface_concentration (Xs Ls Cis la mu : ℝ) (hXs : 0 < Xs) (hLs : 0 < Ls) (hCis : 0 < Cis) (hla : 0 < la)
    (hmu : 0 < mu) :
    Cis * (cosh ((Xs - 0) / Ls) + Ls / la * sinh ((Xs - 0) / Ls)) - mu * deriv (fun xs ↦ Cis * (cosh ((Xs - xs) / Ls) + Ls / la * sinh ((Xs - xs) / Ls))) 0 = Cis / la * ((la + mu) * cosh (Xs / Ls) + (Ls + la * mu / Ls) * sinh (Xs / Ls)) := by
  have hder : HasDerivAt (fun xs ↦ Cis * (cosh ((Xs - xs) / Ls) + Ls / la * sinh ((Xs - xs) / Ls))) _ 0 :=
    ((((hasDerivAt_id' _).const_sub Xs).div_const Ls).cosh.fun_add ((((hasDerivAt_id' _).const_sub Xs).div_const Ls).sinh.const_mul (Ls / la))).const_mul Cis
  rw [hder.deriv]
  field_simp
  ring

end RadicalOxidationOfSiliconWithFirst
